import Mathlib

/-!
# Soft reset of a three-transistor pixel: readout slope and steady reset level

A pixel's photodiode node (voltage V, constant capacitance C) drops by S per frame and is soft-reset for a time t_r by the weak-inversion current K·(exp(−V/U_T) − exp(−V_D/U_T)), with K constant, thermal voltage U_T and drain voltage V_D. Noise and discharge during the pulse are neglected.

Without the reverse current (second term), a pulse after a large discharge ends at V∞ = U_T·ln(K·t_r/(C·U_T)), and steady frames reset to V∞+E, where E = −U_T·ln(1−exp(−S/U_T)). The fixed-reference reading, V∞ minus the voltage after exposure, is then Y = S−E.

In the theorems, u = U_T, x = S, a = S/U_T, dd = (V_D−V∞)/U_T and ps = exp(−exp(−dd)); t is the time since the pulse began, divided by t_r. The variable y = exp((V−V∞)/U_T) has the value y0 at pulse start, ysol at t, and yst at pulse end in steady frames.
-/

open Real

namespace SoftResetOfAThreeTransistor

/-- Without reverse current, the steady fixed-reference reading Y = S + U_T·ln(1 − exp(−S/U_T)) has the slope dY/dS = 1/(1 − exp(−S/U_T)) at every signal S > 0. -/
theorem fixed_reference_reading_slope (u x : ℝ) (hu : 0 < u) (hx : 0 < x) (hne : 1 - exp ((-x) / u) ≠ 0) :
    deriv (fun x ↦ x + u * log (1 - exp ((-x) / u))) x = 1 / (1 - exp ((-x) / u)) := by
  have hder : HasDerivAt (fun x ↦ x + u * log (1 - exp ((-x) / u))) _ x :=
    (hasDerivAt_id' _).fun_add (((((hasDerivAt_id' _).fun_neg.div_const u).exp.const_sub 1).log hne).const_mul u)
  rw [hder.deriv]
  grind

/-- For positive t, dd and y0, the function y(t) = exp(dd) − (exp(dd) − y0)·exp(−t·exp(−dd)) satisfies dy/dt = 1 − y·exp(−dd), the equation of the reset pulse with the reverse current included. -/
theorem pulse_solution_satisfies_equation_with_reverse_current (t dd y0 ysol : ℝ) (ht : 0 < t) (hdd : 0 < dd) (hy0 : 0 < y0)
    (eysol : ysol = exp dd - (exp dd - y0) * exp ((-t) * exp (-dd))) :
    deriv (fun t ↦ exp dd - (exp dd - y0) * exp ((-t) * exp (-dd))) t = 1 - ysol * exp (-dd) := by
  subst eysol
  have hder : HasDerivAt (fun t ↦ exp dd - (exp dd - y0) * exp ((-t) * exp (-dd))) _ t :=
    (((hasDerivAt_id' _).fun_neg.mul_const (exp (-dd))).exp.const_mul (exp dd - y0)).const_sub (exp dd)
  rw [hder.deriv]
  simp only [Real.exp_add, Real.exp_sub, Real.exp_neg]
  field_simp
  ring

/-- For positive a and dd, the level yst = exp(dd)·(1 − ps)/(1 − ps·exp(−a)) repeats from frame to frame. The pulse solution with reverse current, started from the level yst·exp(−a) left by the exposure, returns to yst at the end of the pulse, t = 1. -/
theorem steady_reset_level_repeats_with_reverse_current (a dd ps yst : ℝ) (ha : 0 < a) (hdd : 0 < dd) (hne : 1 - ps * exp (-a) ≠ 0)
    (eps : ps = exp (-exp (-dd))) (eyst : yst = exp dd * (1 - ps) / (1 - ps * exp (-a))) :
    exp dd - (exp dd - yst * exp (-a)) * exp ((-1) * exp (-dd)) = yst := by
  subst eyst eps
  field_simp
  ring

end SoftResetOfAThreeTransistor
